import Mathlib

/-!
# Gauge error and the observed process capability of a film thickness

The thickness of an HfO₂ film is measured once per film, and each reading is the true thickness plus a gauge error. The standard deviation of the true thickness is sp, and that of the gauge error is sg. For one film, u is the deviation of the true thickness from its mean and v the deviation of the reading from its mean, so the gauge error deviates by v − u from its own mean. The total tolerance t is the upper minus the lower specification limit, and rho is the correlation coefficient between true thickness and gauge error. The variance of the readings is then sp² + sg² + 2·rho·sp·sg. The true capability is t/(6·sp), and the precision-to-tolerance ratio is 6·sg/t. In the first theorem, thickness and error are taken as independent and Gaussian.
-/

open Real

namespace GaugeErrorAndTheObservedProcess

/-- The squared deviations of true thickness and gauge error, each divided by its variance, add up to a multiple of a perfect square in u plus v²/(sp² + sg²), which does not contain u. -/
theorem gaussian_exponent_complete_square (sp sg u v : ℝ) (hsp : 0 < sp) (hsg : 0 < sg) :
    u ^ 2 / sp ^ 2 + (v - u) ^ 2 / sg ^ 2 = (sp ^ 2 + sg ^ 2) / (sp ^ 2 * sg ^ 2) * (u - sp ^ 2 * v / (sp ^ 2 + sg ^ 2)) ^ 2 + v ^ 2 / (sp ^ 2 + sg ^ 2) := by
  field_simp
  ring

/-- The variance of the readings times (6/t)² equals the inverse square of the true capability, plus the square of the precision-to-tolerance ratio, plus 2·rho times that ratio divided by the true capability. -/
theorem scaled_reading_variance_eq_capability_terms (t sp sg rho : ℝ) (ht : 0 < t) (hsp : 0 < sp) (hsg : 0 < sg) :
    (6 / t) ^ 2 * (sp ^ 2 + sg ^ 2 + 2 * rho * sp * sg) = 1 / (t / (6 * sp)) ^ 2 + (6 * sg / t) ^ 2 + 2 * rho * (6 * sg / t) / (t / (6 * sp)) := by
  field_simp

end GaugeErrorAndTheObservedProcess
